import Mathlib

/-!
# Metal penetration into a simultaneously growing and dissolving oxide film

An oxide film of constant thickness L lies between a solution and silicon. It dissolves at its outer surface with speed v and grows equally fast at the silicon, so the oxide network moves outward with speed v. A dilute metal diffuses relative to the network with diffusivity D and is carried along by it. The depth x is measured from the outer surface, where the metal concentration in the oxide is held at cs. Fluxes are per unit area and positive toward the silicon.

prof is the steady concentration at depth x when the silicon accepts no metal. If the silicon takes up metal, k is the transfer speed (uptake flux divided by the concentration at x = L), Jk the steady flux and leak the steady concentration at depth x. The number q sets the wavenumber q/L of a deviation from the steady profile.
-/

open Real

namespace MetalPenetrationIntoASimultaneouslyGrowing

/-- For the concentration profile cs·exp(−vx/D), the diffusive flux and the transport with the moving oxide add up to zero at depth x. -/
theorem flux_zero_for_exponential_profile (x v D cs prof : ℝ) (hx : 0 < x) (hv : 0 < v) (hD : 0 < D) (hcs : 0 < cs)
    (eprof : prof = cs * exp ((-v) * x / D)) :
    (-D) * deriv (fun x ↦ cs * exp ((-v) * x / D)) x - v * prof = 0 := by
  subst eprof
  have hder : HasDerivAt (fun x ↦ cs * exp ((-v) * x / D)) _ x :=
    (((hasDerivAt_id' _).const_mul (-v)).div_const D).exp.const_mul cs
  rw [hder.deriv]
  field_simp
  ring

/-- For a deviation with the depth dependence exp(−vx/(2D))·sin(qx/L), D times its depth derivative plus v times its value, taken at the silicon boundary, equals q·cos q + (vL/(2D))·sin q times the factor exp(−vL/(2D))·D/L. -/
theorem inner_boundary_expression_for_sine_mode (L v D q : ℝ) (hL : 0 < L) (hv : 0 < v) (hD : 0 < D) (hq : 0 < q) :
    D * deriv (fun x ↦ exp ((-v) * x / (2 * D)) * sin (q * x / L)) L + v * (exp ((-v) * L / (2 * D)) * sin (q * L / L)) = exp ((-v) * L / (2 * D)) * D / L * (q * cos q + v * L / (2 * D) * sin q) := by
  have hder : HasDerivAt (fun x ↦ exp ((-v) * x / (2 * D)) * sin (q * x / L)) _ L :=
    (((hasDerivAt_id' _).const_mul (-v)).div_const (2 * D)).exp.fun_mul (((hasDerivAt_id' _).const_mul q).div_const L).sin
  rw [hder.deriv]
  field_simp
  ring

end MetalPenetrationIntoASimultaneouslyGrowing
